import Mathlib

/-!
# Dirac electron in H₂⁺: one-centre identities and the two-centre potential

A Dirac electron of mass m is bound by two fixed point nuclei of charge Ze. Lengths are in units of a₀/Z, gs2 is γ² = (Zα)², and the energy is E = mc²(1+γ²ε). For scaled potential v and a real normalised trial function u, the min–max principle gives ε = ∫(vu²+|∇u|²/D)d³r, with D = 2+γ²(ε−v).

For one centre, v = −q/r at distance r (united atom: q=2; separated atom: q=1). With s = √(1−q²γ²), the ground-state value of ε, taken as given, is es = −q²/(1+s); Dc is the corresponding D.

For two centres, rr is the scaled nuclear separation, x the electron's distance from the internuclear axis, zz its axial coordinate from the midpoint, and ra, rb its distances from the nuclei; xiC and etaC are the prolate spheroidal coordinates ξ and η.
-/

open Real

namespace DiracElectronInHOneCentre

/-- For v = −q/r, ε = −q²/(1+s) and γ² = (1−s²)/q², the denominator D = 2 + γ²(ε−v) is the sum of the constant term 1+s and the Coulomb term qγ²/r. -/
theorem one_centre_denominator_eq_constant_plus_coulomb (r q s es gs2 Dc : ℝ) (hr : 0 < r) (hq : 0 < q) (hs : 0 < s)
    (ees : es = (-q ^ 2) / (1 + s)) (egs2 : gs2 = (1 - s ^ 2) / q ^ 2)
    (eDc : Dc = 2 + gs2 * (es + q / r)) :
    Dc = 1 + s + q * gs2 / r := by
  subst eDc egs2 ees
  field_simp
  ring

/-- For ε = −q²/(1+s) and γ² = (1−s²)/q², the energy in units of the rest energy, E/mc² = 1 + γ²ε, equals s. -/
theorem one_centre_energy_over_rest_energy_eq_s (q s es gs2 : ℝ) (hq : 0 < q) (hs : 0 < s) (ees : es = (-q ^ 2) / (1 + s))
    (egs2 : gs2 = (1 - s ^ 2) / q ^ 2) :
    1 + gs2 * es = s := by
  subst egs2 ees
  field_simp
  ring

/-- At the core radius r = (1−s)/q, assumed nonzero, the Coulomb term qγ²/r of the one-centre denominator equals its constant term 1+s. -/
theorem coulomb_term_eq_constant_term_at_core_radius (q s gs2 : ℝ) (hq : 0 < q) (hs : 0 < s) (hne : (1 - s) / q ≠ 0)
    (egs2 : gs2 = (1 - s ^ 2) / q ^ 2) :
    q * gs2 / ((1 - s) / q) = 1 + s := by
  subst egs2
  grind

/-- At a point off the internuclear axis, the scaled potential −1/ra − 1/rb equals −4ξ/(rr(ξ²−η²)), where ξ = (ra+rb)/rr and η = (ra−rb)/rr. -/
theorem two_centre_potential_in_spheroidal_coordinates (x rr zz ra rb etaC xiC : ℝ) (hx : 0 < x) (hrr : 0 < rr) (hne : ra ≠ 0) (hne1 : rb ≠ 0)
    (hne2 : rr * (xiC ^ 2 - etaC ^ 2) ≠ 0) (era : ra = √(x ^ 2 + (zz + rr / 2) ^ 2))
    (erb : rb = √(x ^ 2 + (zz - rr / 2) ^ 2)) (eetaC : etaC = (ra - rb) / rr)
    (exiC : xiC = (ra + rb) / rr) :
    (-1) / ra - 1 / rb = (-4) * xiC / (rr * (xiC ^ 2 - etaC ^ 2)) := by
  subst exiC eetaC erb era
  grind

end DiracElectronInHOneCentre
